import Mathlib

/-!
# Error sensitivity and usable windows of a thru–reflect–line calibration

A thru–reflect–line calibration uses a lossless coaxial line, longer than the ideal thru by L, with excess phase θ = βL proportional to frequency and to L. A connector flaw causes a small, frequency-independent reflection r. To first order, the residual directivity (the calibration error) is D = |r|/(2|sin θ|); this formula is taken as a premise. A frequency is usable if D ≤ D_max. With the phase margin p between 0 and π/2 defined by sin p = |r|/(2D_max), the usable windows are nπ + p ≤ θ ≤ (n + 1)π − p, for n = 0, 1, 2, …

In the first theorem, x is the excess phase θ. In the second, x is the phase margin p and z is the window index n, treated as a positive real number. Angles are in radians.
-/

open Real

namespace ErrorSensitivityAndUsableWindowsOf

/-- For an excess phase x > 0 with sin x ≠ 0, the logarithmic derivative of the error factor 1/sin x with respect to ln x, written as x times its derivative times sin x, equals −x cot x. -/
theorem log_derivative_of_inverse_sine_error_factor (x : ℝ) (hx : 0 < x) (hne : sin x ≠ 0) :
    x * deriv (fun x ↦ 1 / sin x) x * sin x = (-x) * cos x / sin x := by
  have hder : HasDerivAt (fun x ↦ 1 / sin x) _ x :=
    (hasDerivAt_const _ 1).fun_div (hasDerivAt_id' _).sin hne
  rw [hder.deriv]
  field_simp
  ring

/-- For a phase margin x > 0 and a window index z > 0, the ratio of the upper edge phase (z + 1)π − x to the lower edge phase zπ + x equals 1 + (π − 2x)/(zπ + x). -/
theorem window_edge_ratio_eq_one_add_width_div_lower_edge (x z : ℝ) (hx : 0 < x) (hz : 0 < z) :
    ((z + 1) * π - x) / (z * π + x) = 1 + (π - 2 * x) / (z * π + x) := by
  field_simp
  ring

end ErrorSensitivityAndUsableWindowsOf
